import Mathlib

/-!
# Spin projection and the de Gennes factor of rare-earth ions

A trivalent rare-earth ion is in the ground multiplet given by Hund's rules, with crystal-field splitting left out. Within this multiplet the spin vector S acts as c·J, where J is the total angular momentum vector and c = [J(J+1) + S(S+1) − L(L+1)] / (2J(J+1)) in terms of the quantum numbers. This c equals g − 1, with g the Landé factor for a spin g-factor of 2.

The quantum numbers J and S are written jj and ss, or Jh and Sh for a 4f shell that is at least half filled. For such a shell, Lh is the orbital quantum number L, q is the number of 4f electrons beyond seven, ch is the coefficient c, and Gh = ch²·Jh(Jh+1) is the de Gennes factor.
-/

open Real

namespace SpinProjectionAndTheDeGennes

/-- If L = J − S, as in a 4f shell that is at least half filled, the projection coefficient c equals S/J. -/
theorem spin_projection_eq_s_div_j_of_l_eq_j_sub_s (jj ss : ℝ) (hjj : 0 < jj) (hss : 0 < ss) :
    (jj * (jj + 1) + ss * (ss + 1) - (jj - ss) * (jj - ss + 1)) / (2 * jj * (jj + 1)) = ss / jj := by
  field_simp
  ring

/-- For an ion with 7 + q electrons in the 4f shell and the Hund's-rule values of S, L and J, the de Gennes factor is (7 − q)²/4 + (7 − q)/(2(q + 1)). -/
theorem de_gennes_factor_from_half_filling (q Lh Sh Jh ch Gh : ℝ) (hne : 2 * Jh * (Jh + 1) ≠ 0) (hne1 : 2 * (q + 1) ≠ 0)
    (eLh : Lh = q * (7 - q) / 2) (eSh : Sh = (7 - q) / 2) (eJh : Jh = Lh + Sh)
    (ech : ch = (Jh * (Jh + 1) + Sh * (Sh + 1) - Lh * (Lh + 1)) / (2 * Jh * (Jh + 1)))
    (eGh : Gh = ch ^ 2 * Jh * (Jh + 1)) :
    Gh = (7 - q) ^ 2 / 4 + (7 - q) / (2 * (q + 1)) := by
  subst eGh ech eJh eSh eLh
  grind

/-- If L = J + S, as in a 4f shell that is less than half filled, and J is positive, the projection coefficient c equals −S/(J + 1). -/
theorem spin_projection_eq_neg_s_div_j_add_one_of_l_eq_j_add_s (jj ss : ℝ) (hjj : 0 < jj) (hss : 0 < ss) :
    (jj * (jj + 1) + ss * (ss + 1) - (jj + ss) * (jj + ss + 1)) / (2 * jj * (jj + 1)) = (-ss) / (jj + 1) := by
  field_simp
  ring

end SpinProjectionAndTheDeGennes
